import Mathlib

/-!
# Slater exchange potential of the uniform electron gas and of a two-electron ion

The Slater potential of one spin is v_S(r) = −(e²/n(r)) ∫ |γ(r,r′)|²/|r−r′| d³r′, where n is that spin's density, γ its density matrix, and e² the Coulomb constant times the squared elementary charge.

In the uniform electron gas, k is the Fermi wave number, n = k³/(6π²), and x = k|r−r′|. The spherical Bessel functions are j₀(x) = (sin x)/x and sj1 = j₁(x) = (sin x − x cos x)/x². Then γ = 3n j₁(x)/x and v_S/e² = −(36πn/k²) ∫₀^∞ j₁²/x dx.

For an ion of nuclear charge Z with two opposite-spin electrons in a fixed hydrogenic 1s orbital, such as a model Li⁺, v_S = −U, where U is the repulsion from one 1s charge cloud. Here x = Zr/a₀ is the scaled radius and gx = U/(ZEₕ), with a₀ the Bohr radius and Eₕ the hartree.
-/

open Real

namespace SlaterExchangePotentialOfTheUniform

/-- For x > 0, the derivative of j₀(x)² + j₁(x)² with respect to x is −4 j₁(x)²/x. -/
theorem deriv_spherical_bessel_sum_of_squares (x sj1 : ℝ) (hx : 0 < x) (esj1 : sj1 = (sin x - x * cos x) / x ^ 2) :
    deriv (fun x ↦ (sin x / x) ^ 2 + ((sin x - x * cos x) / x ^ 2) ^ 2) x = (-4) * sj1 ^ 2 / x := by
  subst esj1
  have hder : HasDerivAt (fun x ↦ (sin x / x) ^ 2 + ((sin x - x * cos x) / x ^ 2) ^ 2) _ x :=
    (((hasDerivAt_id' _).sin.fun_div (hasDerivAt_id' _) (by positivity)).fun_pow 2).fun_add ((((hasDerivAt_id' _).sin.fun_sub ((hasDerivAt_id' _).fun_mul (hasDerivAt_id' _).cos)).fun_div ((hasDerivAt_id' _).fun_pow 2) (by positivity)).fun_pow 2)
  rw [hder.deriv]
  grind

/-- With n = k³/(6π²) and k > 0, the prefactor −36πn/k² of the uniform-gas Slater potential v_S/e², multiplied by 1/4 (the value taken for the integral of j₁²/x), equals −3k/(2π). -/
theorem uniform_gas_slater_prefactor_times_quarter (k : ℝ) (hk : 0 < k) :
    (-36) * π * (k ^ 3 / (6 * π ^ 2)) / k ^ 2 / 4 = (-3) * k / (2 * π) := by
  field_simp
  ring

/-- At scaled radius x > 0 and in units of ZEₕ, the contributions [1 − (1 + 2x + 2x²) exp(−2x)]/x from the 1s charge inside that radius and (1 + 2x) exp(−2x) from the charge outside it add up to gx = [1 − (1 + x) exp(−2x)]/x. -/
theorem inner_plus_outer_repulsion_of_1s_cloud (x gx : ℝ) (hx : 0 < x) (egx : gx = (1 - (1 + x) * exp ((-2) * x)) / x) :
    (1 - (1 + 2 * x + 2 * x ^ 2) * exp ((-2) * x)) / x + (1 + 2 * x) * exp ((-2) * x) = gx := by
  subst egx
  field_simp
  ring

end SlaterExchangePotentialOfTheUniform
